import Mathlib

/-!
# Crossover voltage of unipolar and bipolar switches at fixed dissipation

A unipolar switch (one-dimensional, uniformly doped drift layer, constant mobility) and a bipolar switch (constant forward drop Vf) are allowed the same period-averaged conduction-loss density Pb at duty Du, so the on-state loss density is Pb/Du. The drift layer has thickness Wd, permittivity ep, electron mobility mu, critical field Ek and breakdown voltage Vb; qq is the elementary charge. For a triangular blocking field, both switches carry equal current density at the crossover voltage (Vf/2)·√(Bs/(Pb/Du)), where Bs = ep·mu·Ek³.

In one variant, the bipolar drop is V0 + rr·Jj, with knee voltage V0, specific slope resistance rr and current density Jj. In another, the field at breakdown is trapezoidal, falling linearly from Ek to ff·Ek across the layer. The donor density is then N = (1−ff)·ep·Ek/(qq·Wd) by Gauss's law, and Vb = (1+ff)·Ek·Wd/2. The specific on-resistance is Wd/(qq·mu·N).
-/

open Real

namespace CrossoverVoltageOfUnipolarAndBipolar

/-- With the on-state loss density Pb/Du, the crossover voltage equals (Vf/2)·√(Du·Bs/Pb). -/
theorem crossover_voltage_in_terms_of_duty (Pb Vf Du Bs : ℝ) (hPb : 0 < Pb) (hVf : 0 < Vf) (hDu : 0 < Du) (hBs : 0 < Bs) :
    Vf / 2 * √(Bs / (Pb / Du)) = Vf / 2 * √(Du * Bs / Pb) := by
  field_simp

/-- The period-averaged current density of the bipolar switch, Du times the on-state value (Pb/Du)/Vf, equals Pb/Vf at any positive duty. -/
theorem bipolar_average_current_density_independent_of_duty (Pb Vf Du : ℝ) (hPb : 0 < Pb) (hVf : 0 < Vf) (hDu : 0 < Du) :
    Du * (Pb / Du) / Vf = Pb / Vf := by
  field_simp

/-- For the linear drop V0 + rr·Jj, the logarithmic slope, Jj times the derivative of the logarithm of the drop with respect to Jj, equals rr·Jj/(V0 + rr·Jj). -/
theorem logarithmic_slope_of_linear_bipolar_drop (V0 rr Jj : ℝ) (hV0 : 0 < V0) (hrr : 0 < rr) (hJj : 0 < Jj) :
    Jj * deriv (fun Jj ↦ log (V0 + rr * Jj)) Jj = rr * Jj / (V0 + rr * Jj) := by
  have hder : HasDerivAt (fun Jj ↦ log (V0 + rr * Jj)) _ Jj :=
    (((hasDerivAt_id' _).const_mul rr).const_add V0).log (by positivity)
  rw [hder.deriv]
  ring

/-- Inserting the donor density of the trapezoidal field, with ff positive and different from 1, into the specific on-resistance Wd/(qq·mu·N) gives Wd²/((1−ff)·ep·mu·Ek). -/
theorem trapezoidal_field_on_resistance_in_terms_of_thickness (Ek ep mu qq Wd ff : ℝ) (hEk : 0 < Ek) (hep : 0 < ep) (hmu : 0 < mu) (hqq : 0 < qq)
    (hWd : 0 < Wd) (hff : 0 < ff) (hne : qq * mu * ((1 - ff) * ep * Ek / (qq * Wd)) ≠ 0)
    (hne1 : (1 - ff) * ep * mu * Ek ≠ 0) :
    Wd / (qq * mu * ((1 - ff) * ep * Ek / (qq * Wd))) = Wd ^ 2 / ((1 - ff) * ep * mu * Ek) := by
  field_simp

/-- Inserting the thickness Wd = 2·Vb/((1+ff)·Ek), with ff positive and different from 1, into the specific on-resistance Wd²/((1−ff)·ep·mu·Ek) gives 4·Vb²/(ep·mu·Ek³·(1−ff)·(1+ff)²). -/
theorem trapezoidal_field_on_resistance_in_terms_of_breakdown_voltage (Vb Ek ep mu ff : ℝ) (hVb : 0 < Vb) (hEk : 0 < Ek) (hep : 0 < ep) (hmu : 0 < mu)
    (hff : 0 < ff) (hne : (1 - ff) * ep * mu * Ek ≠ 0)
    (hne1 : ep * mu * Ek ^ 3 * (1 - ff) * (1 + ff) ^ 2 ≠ 0) :
    (2 * Vb / ((1 + ff) * Ek)) ^ 2 / ((1 - ff) * ep * mu * Ek) = 4 * Vb ^ 2 / (ep * mu * Ek ^ 3 * (1 - ff) * (1 + ff) ^ 2) := by
  field_simp
  ring

end CrossoverVoltageOfUnipolarAndBipolar
